import Mathlib

/-!
# Wall conditions for oxidant diffusion in a right-angled concave silicon corner

Oxidant diffuses through oxide to a right-angled concave silicon corner and reacts at the silicon walls. The oxide occupies the region x > 0, y > 0, with x and y measured along the walls from the corner. The diffusivity D and the first-order rate constant k (a velocity) are uniform, and the concentration is quasi-steady with the walls held in place. Equating the arriving flux with the consumed flux requires C = l ∂C/∂n at each wall, where C is the oxidant concentration, l = D/k is a length, and ∂C/∂n is the derivative pointing from the wall into the oxide. The concentration considered is C = 2A(x + l)(y + l), where the positive constant A sets the amplitude of the far field 2Axy.
-/

open Real

namespace WallConditionsForOxidantDiffusionIn

/-- On the wall y = 0, at any x > 0, the concentration 2A(x + l)(y + l) equals l times its derivative with respect to y. -/
theorem concentration_satisfies_wall_condition_at_y_zero (l A x : ℝ) (hl : 0 < l) (hA : 0 < A) (hx : 0 < x) :
    2 * A * (x + l) * (0 + l) = l * deriv (fun y ↦ 2 * A * (x + l) * (y + l)) 0 := by
  have hder : HasDerivAt (fun y ↦ 2 * A * (x + l) * (y + l)) _ 0 :=
    ((hasDerivAt_id' _).add_const l).const_mul (2 * A * (x + l))
  rw [hder.deriv]
  ring

/-- On the wall x = 0, at any y > 0, the concentration 2A(x + l)(y + l) equals l times its derivative with respect to x. -/
theorem concentration_satisfies_wall_condition_at_x_zero (l A y : ℝ) (hl : 0 < l) (hA : 0 < A) (hy : 0 < y) :
    2 * A * (0 + l) * (y + l) = l * deriv (fun x ↦ 2 * A * (x + l) * (y + l)) 0 := by
  have hder : HasDerivAt (fun x ↦ 2 * A * (x + l) * (y + l)) _ 0 :=
    (((hasDerivAt_id' _).add_const l).const_mul (2 * A)).mul_const (y + l)
  rw [hder.deriv]
  ring

end WallConditionsForOxidantDiffusionIn
